import Mathlib

/-!
# Laser interferometric etch monitoring: reflectance and depth per fringe

A uniform transparent film with plane, parallel surfaces is etched on a semi-infinite substrate. A monochromatic plane wave of vacuum wavelength L arrives from vacuum at angle th to the normal, and the reflectance oscillates as the film thins. The film has real refractive index n > 1. One period of the reflectance removes the depth L / (2√(n² − sin² th)).

The reflectance formulas are for normal incidence and a transparent substrate of higher index than the film. There q and w are the magnitudes of the reflection amplitudes of the vacuum–film and film–substrate interfaces, both amplitudes being negative. The phase psi is 4πnd/L, where d is the current film thickness. The interference term is x = 2·q·w·cos psi, and Rfr is the reflectance of the whole stack.
-/

open Real

namespace LaserInterferometricEtchMonitoringReflectanceAnd

/-- The derivative of the reflectance (q² + w² + x) / (1 + q²w² + x) with respect to the interference term x is (1 − q²)(1 − w²) / (1 + q²w² + x)², for positive x. -/
theorem deriv_reflectance_wrt_interference_term (q w x : ℝ) (hq : 0 < q) (hw : 0 < w) (hx : 0 < x) :
    deriv (fun x ↦ (q ^ 2 + w ^ 2 + x) / (1 + q ^ 2 * w ^ 2 + x)) x = (1 - q ^ 2) * (1 - w ^ 2) / (1 + q ^ 2 * w ^ 2 + x) ^ 2 := by
  have hder : HasDerivAt (fun x ↦ (q ^ 2 + w ^ 2 + x) / (1 + q ^ 2 * w ^ 2 + x)) _ x :=
    ((hasDerivAt_id' _).const_add (q ^ 2 + w ^ 2)).fun_div ((hasDerivAt_id' _).const_add (1 + q ^ 2 * w ^ 2)) (by positivity)
  rw [hder.deriv]
  ring

/-- The derivative of the logarithm of the depth per fringe with respect to the film index n is −n / (n² − sin² th). -/
theorem deriv_log_fringe_depth_wrt_index (n th L : ℝ) (hn : 0 < n) (hth : 0 < th) (hL : 0 < L)
    (hne : 2 * √(n ^ 2 - (sin th) ^ 2) ≠ 0) (hne1 : n ^ 2 - (sin th) ^ 2 ≠ 0) :
    deriv (fun n ↦ log (L / (2 * √(n ^ 2 - (sin th) ^ 2)))) n = (-n) / (n ^ 2 - (sin th) ^ 2) := by
  have hder : HasDerivAt (fun n ↦ log (L / (2 * √(n ^ 2 - (sin th) ^ 2)))) _ n :=
    ((hasDerivAt_const _ L).fun_div (((((hasDerivAt_id' _).fun_pow 2).sub_const ((sin th) ^ 2)).sqrt hne1).const_mul 2) hne).log (by positivity)
  rw [hder.deriv]
  grind

/-- The derivative of the logarithm of the depth per fringe with respect to the angle of incidence th is sin th · cos th / (n² − sin² th). -/
theorem deriv_log_fringe_depth_wrt_angle (n th L : ℝ) (hn : 0 < n) (hth : 0 < th) (hL : 0 < L)
    (hne : 2 * √(n ^ 2 - (sin th) ^ 2) ≠ 0) (hne1 : n ^ 2 - (sin th) ^ 2 ≠ 0) :
    deriv (fun th ↦ log (L / (2 * √(n ^ 2 - (sin th) ^ 2)))) th = sin th * cos th / (n ^ 2 - (sin th) ^ 2) := by
  have hder : HasDerivAt (fun th ↦ log (L / (2 * √(n ^ 2 - (sin th) ^ 2)))) _ th :=
    ((hasDerivAt_const _ L).fun_div (((((hasDerivAt_id' _).sin.fun_pow 2).const_sub (n ^ 2)).sqrt hne1).const_mul 2) hne).log (by positivity)
  rw [hder.deriv]
  grind

/-- The cosine of the film phase psi is expressed through the reflectance Rfr and the interface magnitudes q and w. -/
theorem cos_phase_from_reflectance (q w psi Rfr : ℝ) (hq : 0 < q) (hw : 0 < w)
    (hne : 1 + q ^ 2 * w ^ 2 + 2 * q * w * cos psi ≠ 0) (hne1 : 2 * q * w * (1 - Rfr) ≠ 0)
    (eRfr : Rfr = (q ^ 2 + w ^ 2 + 2 * q * w * cos psi) / (1 + q ^ 2 * w ^ 2 + 2 * q * w * cos psi)) :
    ((1 + q ^ 2 * w ^ 2) * Rfr - q ^ 2 - w ^ 2) / (2 * q * w * (1 - Rfr)) = cos psi := by
  subst eRfr
  grind

end LaserInterferometricEtchMonitoringReflectanceAnd
